import Mathlib

/-!
# Sensitivity of grain radius and removed fraction to groove measurements in Preston's law

Identical rigid spherical grains of radius R on a rigid pad carry the whole load and plough flat, perfectly plastic copper of constant hardness H. A constant fraction f of the groove volume is removed. Grain protrusions are exponentially distributed with decay length L ≪ R. The removal rate then follows Preston's law r = KPV, with pressure P, sliding speed V and K = (f/H)√(2L/(πR)). The grooves have mean depth L and mean width √(2πRL).

In the theorems, y is the measured mean groove depth, w is the measured mean full groove width, and Hg is the dimensionless product KH, all positive. Solving the model for its parameters gives the estimates L = y, R = w²/(2πy) and f = Hg·w/(2y), which are taken as given. The theorems compute logarithmic sensitivities, the factors that convert a relative error in y or w into the first-order relative error of an estimate.
-/

open Real

namespace SensitivityOfGrainRadiusAndRemoved

/-- At fixed mean groove width w, the grain radius estimate R = w²/(2πy) has logarithmic sensitivity y·∂(ln R)/∂y = −1 to the mean groove depth y. -/
theorem grain_radius_log_sensitivity_to_mean_depth_eq_neg_one (y w : ℝ) (hy : 0 < y) (hw : 0 < w) :
    y * deriv (fun y ↦ log (w ^ 2 / (2 * π * y))) y = -1 := by
  have hder : HasDerivAt (fun y ↦ log (w ^ 2 / (2 * π * y))) _ y :=
    ((hasDerivAt_const _ (w ^ 2)).fun_div ((hasDerivAt_id' _).const_mul (2 * π)) (by positivity)).log (by positivity)
  rw [hder.deriv]
  field_simp
  ring

/-- At fixed mean groove depth y and fixed Hg = KH, the removed fraction estimate f = Hg·w/(2y) has logarithmic sensitivity w·∂(ln f)/∂w = 1 to the mean groove width w. -/
theorem removed_fraction_log_sensitivity_to_mean_width_eq_one (y w Hg : ℝ) (hy : 0 < y) (hw : 0 < w) (hHg : 0 < Hg) :
    w * deriv (fun w ↦ log (Hg * w / (2 * y))) w = 1 := by
  have hder : HasDerivAt (fun w ↦ log (Hg * w / (2 * y))) _ w :=
    (((hasDerivAt_id' _).const_mul Hg).div_const (2 * y)).log (by positivity)
  rw [hder.deriv]
  field_simp

/-- At fixed mean groove width w and fixed Hg = KH, the removed fraction estimate f = Hg·w/(2y) has logarithmic sensitivity y·∂(ln f)/∂y = −1 to the mean groove depth y. -/
theorem removed_fraction_log_sensitivity_to_mean_depth_eq_neg_one (y w Hg : ℝ) (hy : 0 < y) (hw : 0 < w) (hHg : 0 < Hg) :
    y * deriv (fun y ↦ log (Hg * w / (2 * y))) y = -1 := by
  have hder : HasDerivAt (fun y ↦ log (Hg * w / (2 * y))) _ y :=
    ((hasDerivAt_const _ (Hg * w)).fun_div ((hasDerivAt_id' _).const_mul 2) (by positivity)).log (by positivity)
  rw [hder.deriv]
  field_simp
  ring

end SensitivityOfGrainRadiusAndRemoved
